import Mathlib

/-!
# Elastic energy of a stressed film and its etch rate under opposite stresses

An isotropic, linearly elastic film under equal biaxial stress adheres to a substrate, with free edges and no bending. Mf and Ms are the biaxial moduli of film and substrate, tf and ts their unstrained thicknesses. em is the in-plane strain the film would have on a rigid substrate, estar the in-plane strain of the substrate at equilibrium, and Weq the elastic energy per area at that strain.

For etching, one irreversible activated step is assumed to control the rate, with a prefactor unchanged by stress. Film stress σ, positive in tension, lowers its barrier by σv + Om σ²/Mf, so the logarithm of the etch rate relative to the unstressed film is this lowering divided by th. The two films compared have σ = s and σ = −s. Om is the unstrained volume of one formula unit, v the constant coefficient of the linear term (a volume), and th the thermal energy k_BT.
-/

open Real

namespace ElasticEnergyOfAStressedFilm

/-- At the substrate strain estar, the in-plane forces per width in the film and in the substrate are equal and opposite. -/
theorem film_and_substrate_forces_balance (Mf Ms tf ts em estar : ℝ) (hMf : 0 < Mf) (hMs : 0 < Ms) (htf : 0 < tf) (hts : 0 < ts)
    (hem : 0 < em) (eestar : estar = (-Mf) * tf * em / (Mf * tf + Ms * ts)) :
    Mf * tf * (em + estar) = (-Ms) * ts * estar := by
  subst eestar
  field_simp
  ring

/-- The elastic energy per area of film and substrate at the strain estar equals em² times the product of Mf tf and Ms ts, divided by their sum. -/
theorem equilibrium_elastic_energy_per_area (Mf Ms tf ts em estar Weq : ℝ) (hMf : 0 < Mf) (hMs : 0 < Ms) (htf : 0 < tf)
    (hts : 0 < ts) (hem : 0 < em) (eestar : estar = (-Mf) * tf * em / (Mf * tf + Ms * ts))
    (eWeq : Weq = Mf * tf * (em + estar) ^ 2 + Ms * ts * estar ^ 2) :
    Weq = em ^ 2 * Mf * tf * Ms * ts / (Mf * tf + Ms * ts) := by
  subst eWeq eestar
  field_simp
  ring

/-- The derivative of the equilibrium elastic energy per area with respect to film thickness equals the film's biaxial modulus times the square of its actual in-plane strain. -/
theorem deriv_equilibrium_energy_wrt_film_thickness (Mf Ms tf ts em : ℝ) (hMf : 0 < Mf) (hMs : 0 < Ms) (htf : 0 < tf) (hts : 0 < ts)
    (hem : 0 < em) :
    deriv (fun tf ↦ Mf * tf * (em + (-Mf) * tf * em / (Mf * tf + Ms * ts)) ^ 2 + Ms * ts * ((-Mf) * tf * em / (Mf * tf + Ms * ts)) ^ 2) tf = Mf * (em * Ms * ts / (Mf * tf + Ms * ts)) ^ 2 := by
  have hder : HasDerivAt (fun tf ↦ Mf * tf * (em + (-Mf) * tf * em / (Mf * tf + Ms * ts)) ^ 2 + Ms * ts * ((-Mf) * tf * em / (Mf * tf + Ms * ts)) ^ 2) _ tf :=
    (((hasDerivAt_id' _).const_mul Mf).fun_mul ((((((hasDerivAt_id' _).const_mul (-Mf)).mul_const em).fun_div (((hasDerivAt_id' _).const_mul Mf).add_const (Ms * ts)) (by positivity)).const_add em).fun_pow 2)).fun_add ((((((hasDerivAt_id' _).const_mul (-Mf)).mul_const em).fun_div (((hasDerivAt_id' _).const_mul Mf).add_const (Ms * ts)) (by positivity)).fun_pow 2).const_mul (Ms * ts))
  rw [hder.deriv]
  field_simp
  ring

/-- Half the sum of the logarithmic rate ratios at stresses s and −s equals the elastic term Om s²/(Mf th). -/
theorem half_sum_of_log_rate_ratios_eq_elastic_term (s Mf th v Om : ℝ) (hs : 0 < s) (hMf : 0 < Mf) (hth : 0 < th) (hv : 0 < v) (hOm : 0 < Om) :
    ((s * v + Om * s ^ 2 / Mf) / th + ((-s) * v + Om * (-s) ^ 2 / Mf) / th) / 2 = Om * s ^ 2 / (Mf * th) := by
  ring

/-- Half the difference of the logarithmic rate ratios at stresses s and −s equals the linear term s v/th. -/
theorem half_difference_of_log_rate_ratios_eq_linear_term (s Mf th v Om : ℝ) (hs : 0 < s) (hMf : 0 < Mf) (hth : 0 < th) (hv : 0 < v) (hOm : 0 < Om) :
    ((s * v + Om * s ^ 2 / Mf) / th - ((-s) * v + Om * (-s) ^ 2 / Mf) / th) / 2 = s * v / th := by
  ring

end ElasticEnergyOfAStressedFilm
